import Mathlib

/-!
# Growth of an oxyhalide film by oxidation, deposition and removal

A flat, homogeneous oxyhalide film grows on an initially bare model SiGe sidewall in an HBr–O₂ plasma. Its thickness h changes by three independent processes with constant parameters: oxidation through the film at rate a·exp(−h/L), direct deposition at rate b, and removal at rate s. Thus dh/dt = a·exp(−h/L) + q, where q = b − s. Here t is time, L the oxidant's attenuation length, a the oxidation rate on the bare wall, and x a given film thickness; all rates are thickness per unit time. The substitution u = exp(h/L) makes the equation linear and turns the oxidation rate into a/u. The cases treated are no deposition (b = 0), deposition exceeding removal (q > 0), and equal deposition and removal (q = 0). A faulty rate law, (a + b)·exp(−h/L) − s, attenuates the deposition as well.
-/

open Real

namespace GrowthOfAnOxyhalideFilmBy

/-- Without deposition, the thickness h = L·ln u with u = a/s + (1 − a/s)·exp(−st/L) has time derivative a/u − s, for t > 0 and u ≠ 0. -/
theorem growth_rate_without_deposition (t L a s : ℝ) (ht : 0 < t) (hL : 0 < L) (ha : 0 < a) (hs : 0 < s)
    (hne : a / s + (1 - a / s) * exp ((-s) * t / L) ≠ 0) :
    deriv (fun t ↦ L * log (a / s + (1 - a / s) * exp ((-s) * t / L))) t = a / (a / s + (1 - a / s) * exp ((-s) * t / L)) - s := by
  have hder : HasDerivAt (fun t ↦ L * log (a / s + (1 - a / s) * exp ((-s) * t / L))) _ t :=
    ((((((hasDerivAt_id' _).const_mul (-s)).div_const L).exp.const_mul (1 - a / s)).const_add (a / s)).log hne).const_mul L
  rw [hder.deriv]
  grind

/-- The thickness formula for oxidation against removal, without deposition, gives zero at t = 0. -/
theorem initial_thickness_zero_without_deposition (L a s : ℝ) (hL : 0 < L) (ha : 0 < a) (hs : 0 < s) :
    L * log (a / s + (1 - a / s) * exp ((-s) * 0 / L)) = 0 := by
  norm_num

/-- At thickness x, the correct net growth rate minus the faulty one, which also attenuates the deposition, equals b·(1 − exp(−x/L)). -/
theorem correct_minus_faulty_growth_rate (x L a b s : ℝ) (hx : 0 < x) (hL : 0 < L) (ha : 0 < a) (hb : 0 < b) (hs : 0 < s) :
    a * exp ((-x) / L) + b - s - ((a + b) * exp ((-x) / L) - s) = b * (1 - exp ((-x) / L)) := by
  ring

/-- For q > 0, the thickness h = L·ln u with u = (1 + a/q)·exp(qt/L) − a/q has time derivative a/u + q, for t > 0 and u ≠ 0. -/
theorem growth_rate_with_net_deposition (t L a q : ℝ) (ht : 0 < t) (hL : 0 < L) (ha : 0 < a) (hq : 0 < q)
    (hne : (1 + a / q) * exp (q * t / L) - a / q ≠ 0) :
    deriv (fun t ↦ L * log ((1 + a / q) * exp (q * t / L) - a / q)) t = a / ((1 + a / q) * exp (q * t / L) - a / q) + q := by
  have hder : HasDerivAt (fun t ↦ L * log ((1 + a / q) * exp (q * t / L) - a / q)) _ t :=
    ((((((hasDerivAt_id' _).const_mul q).div_const L).exp.const_mul (1 + a / q)).sub_const (a / q)).log hne).const_mul L
  rw [hder.deriv]
  grind

/-- The thickness formula for a net deposition rate q > 0 gives zero at t = 0. -/
theorem initial_thickness_zero_with_net_deposition (L a q : ℝ) (hL : 0 < L) (ha : 0 < a) (hq : 0 < q) :
    L * log ((1 + a / q) * exp (q * 0 / L) - a / q) = 0 := by
  norm_num

/-- Replacing the removal rate s by −q in the expression for u without deposition, with a unchanged, gives the expression for u with net deposition rate q > 0. -/
theorem net_deposition_acts_as_negative_removal (t L a q : ℝ) (ht : 0 < t) (hL : 0 < L) (ha : 0 < a) (hq : 0 < q) (hne : -q ≠ 0) :
    a / (-q) + (1 - a / (-q)) * exp ((-(-q)) * t / L) = (1 + a / q) * exp (q * t / L) - a / q := by
  ring

/-- The logarithmic thickness h = L·ln(1 + at/L), which belongs to equal deposition and removal rates, has time derivative a/(1 + at/L) for t > 0. -/
theorem growth_rate_when_deposition_equals_removal (t L a : ℝ) (ht : 0 < t) (hL : 0 < L) (ha : 0 < a) :
    deriv (fun t ↦ L * log (1 + a * t / L)) t = a / (1 + a * t / L) := by
  have hder : HasDerivAt (fun t ↦ L * log (1 + a * t / L)) _ t :=
    (((((hasDerivAt_id' _).const_mul a).div_const L).const_add 1).log (by positivity)).const_mul L
  rw [hder.deriv]
  field_simp

/-- For q > 0 and t > 0, the exponentiated thickness u = (1 + a/q)·exp(qt/L) − a/q satisfies L·du/dt = (a + q)·exp(qt/L). -/
theorem derivative_of_exponentiated_thickness (t L a q : ℝ) (ht : 0 < t) (hL : 0 < L) (ha : 0 < a) (hq : 0 < q) :
    L * deriv (fun t ↦ (1 + a / q) * exp (q * t / L) - a / q) t = (a + q) * exp (q * t / L) := by
  have hder : HasDerivAt (fun t ↦ (1 + a / q) * exp (q * t / L) - a / q) _ t :=
    ((((hasDerivAt_id' _).const_mul q).div_const L).exp.const_mul (1 + a / q)).sub_const (a / q)
  rw [hder.deriv]
  field_simp
  ring

end GrowthOfAnOxyhalideFilmBy
